import Mathlib

/-!
# Sound-speed signal of partly dimerised trimethylaluminium in a carrier gas

A carrier gas contains a little trimethylaluminium, with mole fractions x1 of monomer and x2 of dimer. The mixture is ideal, and its composition stays frozen during a sound period. Viscosity and heat conduction are neglected.

M0 and M are the molar masses of carrier and monomer; the dimer has 2M. For carrier, monomer and dimer, K0, K1, K2 are the molar heat capacities at constant volume and C0, C1, C2 those at constant pressure. Rg is the gas constant, g0 = C0/(C0 − Rg), xM = x1 + 2·x2 and xv = x1 + x2.

The signal sig is −2δc/c₀ to first order in x1 and x2, where δc is the sound speed of the mixture minus that of the pure carrier, c₀, at equal temperature and pressure. s is the further amount of dimer that dissociates, per molecule of gas, and bb = g0 + (g0 − 1)(C2 − 2·C1)/C0.
-/

open Real

namespace SoundSpeedSignalOfPartlyDimerised

/-- The heat-capacity term of the signal, written with heat capacities at constant pressure and the prefactor g0 − 1, equals the same expression with heat capacities at constant volume and the prefactor (g0 − 1)/g0. -/
theorem heat_capacity_term_at_constant_volume (K0 K1 K2 x1 x2 Rg C0 C1 C2 g0 xv : ℝ) (hK0 : 0 < K0) (hK1 : 0 < K1) (hK2 : 0 < K2)
    (hx1 : 0 < x1) (hx2 : 0 < x2) (hRg : 0 < Rg) (hne : C0 - Rg ≠ 0) (hne1 : g0 ≠ 0)
    (eC0 : C0 = K0 + Rg) (eC1 : C1 = K1 + Rg) (eC2 : C2 = K2 + Rg)
    (eg0 : g0 = C0 / (C0 - Rg)) (exv : xv = x1 + x2) :
    (g0 - 1) * ((x1 * C1 + x2 * C2) / C0 - xv) = (g0 - 1) / g0 * ((x1 * K1 + x2 * K2) / K0 - xv) := by
  subst exv eg0 eC2 eC1 eC0
  field_simp
  ring

/-- When a further amount s of dimer dissociates, so that x2 falls by s and x1 rises by 2s, the first-order signal changes by −bb·s. -/
theorem signal_change_on_further_dissociation (M0 M K0 K1 K2 x1 x2 s Rg C0 C1 C2 g0 bb xM xv sig : ℝ) (hM0 : 0 < M0) (hM : 0 < M)
    (hK0 : 0 < K0) (hK1 : 0 < K1) (hK2 : 0 < K2) (hx1 : 0 < x1) (hx2 : 0 < x2) (hs : 0 < s)
    (hRg : 0 < Rg) (hne : C0 - Rg ≠ 0) (hne1 : K0 + Rg - Rg ≠ 0) (eC0 : C0 = K0 + Rg)
    (eC1 : C1 = K1 + Rg) (eC2 : C2 = K2 + Rg) (eg0 : g0 = C0 / (C0 - Rg))
    (ebb : bb = g0 + (g0 - 1) * (C2 - 2 * C1) / C0) (exM : xM = x1 + 2 * x2)
    (exv : xv = x1 + x2)
    (esig : sig = xM * M / M0 - xv + (g0 - 1) * ((x1 * C1 + x2 * C2) / C0 - xv)) :
    (x1 + 2 * s + 2 * (x2 - s)) * M / M0 - (x1 + 2 * s + (x2 - s)) + ((K0 + Rg) / (K0 + Rg - Rg) - 1) * (((x1 + 2 * s) * (K1 + Rg) + (x2 - s) * (K2 + Rg)) / (K0 + Rg) - (x1 + 2 * s + (x2 - s))) - sig = (-bb) * s := by
  subst esig exv exM ebb eg0 eC2 eC1 eC0
  ring

end SoundSpeedSignalOfPartlyDimerised
